import Mathlib

/-!
# Elastic moduli of a layered stack with two cubic grain orientations

Cubic grains of one material form flat, perfectly bonded layers in a periodic stack without pores. They are linear elastic, and strains are small. Grains filling 3/5 of the volume have their cube axes along x, y, z; the other 2/5 are turned by π/4 about z. The layer normal lies in the yz plane at the angle θ to the y axis, and p = cos²θ.

C11 and C12 are the elastic stiffness constants of the crystal in its cube axes, and S11 and S12 are the corresponding elastic compliances. The crystal's two shear stiffnesses are ma = (C11 − C12)/2 and mb = c₄₄. Gp is the stiffness of the whole stack for shear in the xy plane, that is, mean shear stress divided by mean engineering shear strain, at zero mean xz shear.
-/

open Real

namespace ElasticModuliOfALayeredStack

/-- The bulk modulus written with the compliances, 1/(3 S11 + 6 S12), equals (C11 + 2 C12)/3. -/
theorem bulk_modulus_from_compliances_eq_from_stiffnesses (C11 C12 S11 S12 : ℝ) (hC11 : 0 < C11) (hC12 : 0 < C12)
    (hne : (C11 - C12) * (C11 + 2 * C12) ≠ 0) (hne1 : 3 * S11 + 6 * S12 ≠ 0)
    (eS11 : S11 = (C11 + C12) / ((C11 - C12) * (C11 + 2 * C12)))
    (eS12 : S12 = (-C12) / ((C11 - C12) * (C11 + 2 * C12))) :
    1 / (3 * S11 + 6 * S12) = (C11 + 2 * C12) / 3 := by
  subst eS12 eS11
  grind

/-- The Voigt shear modulus (2 ma + 3 mb)/5 minus a term that depends on the layer tilt equals the stack's shear stiffness Gp, given as a single fraction. -/
theorem voigt_value_minus_tilt_term_eq_stack_shear_stiffness (ma mb p Gp : ℝ) (hma : 0 < ma) (hmb : 0 < mb) (hp : 0 < p)
    (hne : 5 * mb + 3 * (ma - mb) * p ≠ 0) (hne1 : 5 * (5 * mb + 3 * (ma - mb) * p) ≠ 0)
    (eGp : Gp = mb * (2 * ma + 3 * mb + 3 * (ma - mb) * p) / (5 * mb + 3 * (ma - mb) * p)) :
    (2 * ma + 3 * mb) / 5 - 6 * (ma - mb) ^ 2 * p / (5 * (5 * mb + 3 * (ma - mb) * p)) = Gp := by
  subst eGp
  grind

/-- The derivative of the stack's shear stiffness with respect to p is −6 mb (ma − mb)² / (5 mb + 3 (ma − mb) p)². -/
theorem deriv_stack_shear_stiffness_wrt_p (ma mb p : ℝ) (hma : 0 < ma) (hmb : 0 < mb) (hp : 0 < p)
    (hne : 5 * mb + 3 * (ma - mb) * p ≠ 0) (hne1 : (5 * mb + 3 * (ma - mb) * p) ^ 2 ≠ 0) :
    deriv (fun p ↦ mb * (2 * ma + 3 * mb + 3 * (ma - mb) * p) / (5 * mb + 3 * (ma - mb) * p)) p = (-6) * mb * (ma - mb) ^ 2 / (5 * mb + 3 * (ma - mb) * p) ^ 2 := by
  have hder : HasDerivAt (fun p ↦ mb * (2 * ma + 3 * mb + 3 * (ma - mb) * p) / (5 * mb + 3 * (ma - mb) * p)) _ p :=
    ((((hasDerivAt_id' _).const_mul (3 * (ma - mb))).const_add (2 * ma + 3 * mb)).const_mul mb).fun_div (((hasDerivAt_id' _).const_mul (3 * (ma - mb))).const_add (5 * mb)) hne
  rw [hder.deriv]
  ring

/-- The Voigt shear modulus (2 ma + 3 mb)/5 exceeds the Reuss shear modulus 5 ma mb/(3 ma + 2 mb) by 6 (ma − mb)² / (5 (3 ma + 2 mb)), which is zero when ma = mb. -/
theorem voigt_minus_reuss_shear_modulus (ma mb : ℝ) (hma : 0 < ma) (hmb : 0 < mb) :
    (2 * ma + 3 * mb) / 5 - 5 * ma * mb / (3 * ma + 2 * mb) = 6 * (ma - mb) ^ 2 / (5 * (3 * ma + 2 * mb)) := by
  field_simp
  ring

end ElasticModuliOfALayeredStack
